import Mathlib

/-!
# Phase exponents in the recoupling of four angular momenta and the 9j symbol

Four angular momenta ja, jb, jc, jd (in units of ħ) couple to a total Jt with projection Mt, either through pair momenta Jab and Jcd or through Jac and Jbd. Mab and Mac are the projections of Jab and Jac, so Jcd and Jbd have projections Mt−Mab and Mt−Mac. The overlap of the two coupled states, a sum of products of six Clebsch–Gordan coefficients, is proportional to a 9j symbol.

The theorems add exponents of −1 in this overlap, taking all variables as positive reals. In the Condon–Shortley convention, writing ⟨a p b q|c r⟩ as a 3j symbol contributes the exponent a−b+r, and reversing that symbol's projections contributes a+b+c. Recoupling three momenta a, b, c with total J through a 6j symbol contributes a+b+c+J. Reversing a pair a, b coupled to e contributes a+b−e.
-/

open Real

namespace PhaseExponentsInTheRecouplingOf

/-- The six exponents from writing the overlap's Clebsch–Gordan coefficients as 3j symbols add to 2ja − 2jd + Jab − Jcd + Jac − Jbd + 4Mt. The pair projections Mab and Mac cancel. -/
theorem sum_of_six_clebsch_gordan_phase_exponents (ja jb jc jd Jab Jcd Jac Jbd Mab Mac Mt : ℝ) (hja : 0 < ja) (hjb : 0 < jb) (hjc : 0 < jc)
    (hjd : 0 < jd) (hJab : 0 < Jab) (hJcd : 0 < Jcd) (hJac : 0 < Jac) (hJbd : 0 < Jbd)
    (hMab : 0 < Mab) (hMac : 0 < Mac) (hMt : 0 < Mt) :
    ja - jb + Mab + (jc - jd + Mt - Mab) + (Jab - Jcd + Mt) + (ja - jc + Mac) + (jb - jd + Mt - Mac) + (Jac - Jbd + Mt) = 2 * ja - 2 * jd + Jab - Jcd + Jac - Jbd + 4 * Mt := by
  ring

/-- Adding Jab + Jcd + Jt and Jac + Jbd + Jt, from reversing the projections in the two 3j symbols that contain Jt, to the sum of the six exponents gives 2ja − 2jd + 2Jab + 2Jac + 2Jt + 4Mt. -/
theorem phase_exponent_after_reversing_projections (ja jd Jab Jcd Jac Jbd Jt Mt : ℝ) (hja : 0 < ja) (hjd : 0 < jd) (hJab : 0 < Jab)
    (hJcd : 0 < Jcd) (hJac : 0 < Jac) (hJbd : 0 < Jbd) (hJt : 0 < Jt) (hMt : 0 < Mt) :
    2 * ja - 2 * jd + Jab - Jcd + Jac - Jbd + 4 * Mt + (Jab + Jcd + Jt) + (Jac + Jbd + Jt) = 2 * ja - 2 * jd + 2 * Jab + 2 * Jac + 2 * Jt + 4 * Mt := by
  ring

/-- With 2Jab replaced by 2ja + 2jb, 2Jac by 2ja + 2jc and 2Jt by 2(ja + jb + jc + jd), the exponent 2ja − 2jd + 2Jab + 2Jac + 2Jt + 4Mt becomes 8ja + 4jb + 4jc + 4Mt. -/
theorem phase_exponent_after_triad_substitution (ja jb jc jd Mt : ℝ) (hja : 0 < ja) (hjb : 0 < jb) (hjc : 0 < jc) (hjd : 0 < jd)
    (hMt : 0 < Mt) :
    2 * ja - 2 * jd + (2 * ja + 2 * jb) + (2 * ja + 2 * jc) + 2 * (ja + jb + jc + jd) + 4 * Mt = 8 * ja + 4 * jb + 4 * jc + 4 * Mt := by
  ring

/-- The exponents of the three 6j recoupling steps from the (Jab, Jcd) scheme to the (Jac, Jbd) scheme, the middle one including two pair reversals, add to 2(ja + Jt) + 4jb + 2(jc + jd + Jcd). -/
theorem sum_of_three_six_j_phase_exponents (ja jb jc jd Jcd Jbd Jt : ℝ) (hja : 0 < ja) (hjb : 0 < jb) (hjc : 0 < jc) (hjd : 0 < jd)
    (hJcd : 0 < Jcd) (hJbd : 0 < Jbd) (hJt : 0 < Jt) :
    ja + jb + Jcd + Jt + (3 * jb + jc + 2 * jd + Jcd - Jbd) + (ja + jc + Jbd + Jt) = 2 * (ja + Jt) + 4 * jb + 2 * (jc + jd + Jcd) := by
  ring

end PhaseExponentsInTheRecouplingOf
